import Mathlib

/-!
# Evaporation of a hemispherical droplet on a resist: surface flux, drying-time sensitivity and solute concentration

A hemispherical droplet on a resist evaporates isothermally by quasi-steady vapour diffusion into still gas, its surface saturated and its contact line receding freely. At distance r from the centre of its base, the vapour mass concentration exceeds the distant value by dc·a/r; a is the current radius, dc the saturation minus distant concentration, D the vapour diffusion coefficient. hum is the relative humidity (a fraction). Lowering the surface concentration by a constant fraction ff of saturation multiplies the drying time by (1 − hum)/(1 − hum − ff). With initial radius a0, drying time tau and remaining time fraction u = 1 − t/tau at time t, the radius is a0·√u. The initially pure droplet takes up nonvolatile solute from the resist at constant mass flux ks per wetted area, accumulating the mass π·ks·a0²·tau·(1 − u²)/2. These expressions are taken as given.
-/

open Real

namespace EvaporationOfAHemisphericalDropletOn

/-- For the excess vapour concentration dc·a/r, the outward mass flux given by Fick's law at the droplet surface r = a is D·dc/a. -/
theorem surface_vapour_flux_inversely_proportional_to_radius (a D dc : ℝ) (ha : 0 < a) (hD : 0 < D) (hdc : 0 < dc) :
    (-D) * deriv (fun r ↦ dc * a / r) a = D * dc / a := by
  have hder : HasDerivAt (fun r ↦ dc * a / r) _ a :=
    (hasDerivAt_const _ (dc * a)).fun_div (hasDerivAt_id' _) (by positivity)
  rw [hder.deriv]
  field_simp
  ring

/-- The drying-time factor (1 − hum)/(1 − hum − ff) has derivative 1/(1 − hum) with respect to the fractional lowering ff of the surface concentration at ff = 0, for positive humidity hum other than 1. -/
theorem drying_time_sensitivity_to_surface_concentration (hum : ℝ) (hhum : 0 < hum) (hne : 1 - hum - 0 ≠ 0) (hne1 : 1 - hum ≠ 0) :
    deriv (fun ff ↦ (1 - hum) / (1 - hum - ff)) 0 = 1 / (1 - hum) := by
  have hder : HasDerivAt (fun ff ↦ (1 - hum) / (1 - hum - ff)) _ 0 :=
    (hasDerivAt_const _ (1 - hum)).fun_div ((hasDerivAt_id' _).const_sub (1 - hum)) (by positivity)
  rw [hder.deriv]
  field_simp
  ring

/-- The accumulated solute mass π·ks·a0²·tau·(1 − u²)/2 divided by the volume of a hemisphere of radius a0·√u equals [3·ks·tau/(4·a0)]·(1 − u²)/(√u)³, for u > 0. -/
theorem mean_solute_concentration_in_shrinking_droplet (a0 tau ks u : ℝ) (ha0 : 0 < a0) (htau : 0 < tau) (hks : 0 < ks) (hu : 0 < u) :
    π * ks * a0 ^ 2 * tau * (1 - u ^ 2) / 2 / (2 * π * (a0 * √u) ^ 3 / 3) = 3 * ks * tau / (4 * a0) * (1 - u ^ 2) / (√u) ^ 3 := by
  field_simp
  ring

end EvaporationOfAHemisphericalDropletOn
